import Mathlib

/-!
# Paraxial propagation and printed line width in electron stencil lithography

A thin stencil with a real transmission amplitude is lit at normal incidence by a plane wave of independent electrons, with wave number kk = 2π/λ. The wave crosses a field-free gap gg to a wafer. A propagating component with transverse wave number q has axial wave number kap > 0, where q² = kk² − kap². The paraxial approximation keeps kap to second order in q.

The opening is a long line whose transmitted intensity has rms width w. Its shape factor is Cs = 2wσ, where σ is the rms transverse wave number; Cs = 1 for a Gaussian. Paraxial propagation gives the printed intensity profile the variance w² + (gg·Cs/(2·kk·w))², the sum of geometric shadow and diffraction. This expression is taken as given. The theorems are algebraic identities, with all variables positive.
-/

open Real

namespace ParaxialPropagationAndPrintedLineWidth

/-- With q² = kk² − kap², the axial wave number kap equals its paraxial value kk − q²/(2·kk) minus the remainder q⁴/(2·kk·(kk + kap)²). -/
theorem axial_wave_number_eq_paraxial_sub_remainder (kk kap : ℝ) (hkk : 0 < kk) (hkap : 0 < kap) :
    kap = kk - (kk ^ 2 - kap ^ 2) / (2 * kk) - (kk ^ 2 - kap ^ 2) ^ 2 / (2 * kk * (kk + kap) ^ 2) := by
  field_simp
  ring

/-- The image variance of a Gaussian opening, w² + (gg/(2·kk·w))², equals the square of w − gg/(2·kk·w) plus the term gg/kk, which does not depend on the opening width w. -/
theorem gaussian_image_variance_eq_square_add_const (kk w gg : ℝ) (hkk : 0 < kk) (hw : 0 < w) (hgg : 0 < gg) :
    w ^ 2 + (gg / (2 * kk * w)) ^ 2 = (w - gg / (2 * kk * w)) ^ 2 + gg / kk := by
  field_simp
  ring

/-- The image variance of an opening with shape factor Cs, w² + (gg·Cs/(2·kk·w))², equals the square of w − Cs·gg/(2·kk·w) plus the term Cs·gg/kk. -/
theorem shaped_image_variance_eq_square_add_const (kk w gg Cs : ℝ) (hkk : 0 < kk) (hw : 0 < w) (hgg : 0 < gg) (hCs : 0 < Cs) :
    w ^ 2 + (gg * Cs / (2 * kk * w)) ^ 2 = (w - Cs * gg / (2 * kk * w)) ^ 2 + Cs * gg / kk := by
  field_simp
  ring

end ParaxialPropagationAndPrintedLineWidth
